import Mathlib

/-!
# Temperature sensitivity of electron-impact dissociation rate coefficients

Electrons with a Maxwellian distribution dissociate F₂ molecules at rest. The electron temperature is temp and the dissociation threshold is thr, both positive and in volts (energy divided by the elementary charge e). The cross section vanishes for electron energies E below thr. From thr upwards it is s₀(1 − thr/E) in the line-of-centres model and the constant s₀ in the step model.

Averaging cross section times speed gives the rate coefficient C·√temp·exp(−thr/temp) for the line-of-centres model, and this expression times (1 + thr/temp) for the step model. Here C = s₀√(8e/(πmₑ)), with mₑ the electron mass. The theorems take these forms as given and omit the constant C, which does not affect logarithmic derivatives. In them, log is the natural logarithm and deriv is taken with respect to temp at fixed thr, so temp times this derivative is the slope d ln k/d ln temp of the rate coefficient k.
-/

open Real

namespace TemperatureSensitivityOfElectronImpactDissociation

/-- The temperature dependence √temp·exp(−thr/temp) of the line-of-centres rate coefficient has the slope 1/2 + thr/temp on a log-log plot against the electron temperature. -/
theorem line_of_centres_rate_log_slope (temp thr : ℝ) (htemp : 0 < temp) (hthr : 0 < thr) :
    temp * deriv (fun temp ↦ log (√temp * exp ((-thr) / temp))) temp = 1 / 2 + thr / temp := by
  have hder : HasDerivAt (fun temp ↦ log (√temp * exp ((-thr) / temp))) _ temp :=
    (((hasDerivAt_id' _).sqrt (by positivity)).fun_mul ((hasDerivAt_const _ (-thr)).fun_div (hasDerivAt_id' _) (by positivity)).exp).log (by positivity)
  rw [hder.deriv]
  field_simp
  rw [Real.sq_sqrt (by positivity)]
  ring

/-- The temperature dependence √temp·exp(−thr/temp)·(1 + thr/temp) of the rate coefficient for a step cross section has the slope 1/2 + (thr/temp)²/(1 + thr/temp) on a log-log plot against the electron temperature. -/
theorem step_cross_section_rate_log_slope (temp thr : ℝ) (htemp : 0 < temp) (hthr : 0 < thr) :
    temp * deriv (fun temp ↦ log (√temp * exp ((-thr) / temp) * (1 + thr / temp))) temp = 1 / 2 + (thr / temp) ^ 2 / (1 + thr / temp) := by
  have hder : HasDerivAt (fun temp ↦ log (√temp * exp ((-thr) / temp) * (1 + thr / temp))) _ temp :=
    ((((hasDerivAt_id' _).sqrt (by positivity)).fun_mul ((hasDerivAt_const _ (-thr)).fun_div (hasDerivAt_id' _) (by positivity)).exp).fun_mul (((hasDerivAt_const _ thr).fun_div (hasDerivAt_id' _) (by positivity)).const_add 1)).log (by positivity)
  rw [hder.deriv]
  field_simp
  rw [Real.sq_sqrt (by positivity)]
  ring

end TemperatureSensitivityOfElectronImpactDissociation
